import Mathlib

/-!
# Water Supply and Temperature Rise under a Growing Crust

A flat gel layer on a wall with an insulated back reacts with water vapour and turns into an inert, porous crust. The reaction front consumes all arriving water. Diffusion and conduction through the crust are quasi-steady, and gel and wall share the front temperature. Heat stored in gel and crust is neglected, and the surface temperature is constant.

x is the depth below the exposed surface, s the crust thickness, t the time since the crust began to form, D the effective diffusivity of water vapour in the crust, cs the water concentration in the pore gas at the surface, and k the thermal conductivity of the crust. q is the heat released per mole of water consumed, n the moles of water consumed per volume of crust formed, hf the heat-transfer coefficient from surface to gas, ca the heat capacity of the wall per area, and th the front temperature minus the surface temperature.
-/

open Real

namespace WaterSupplyAndTemperatureRiseUnder

/-- By Fick's law, the linear concentration profile cs·(1 − x/s) gives the inward water flux D·cs/s. -/
theorem water_flux_of_linear_profile (x s D cs : ℝ) (hx : 0 < x) (hs : 0 < s) (hD : 0 < D) (hcs : 0 < cs) :
    (-D) * deriv (fun x ↦ cs * (1 - x / s)) x = D * cs / s := by
  have hder : HasDerivAt (fun x ↦ cs * (1 - x / s)) _ x :=
    (((hasDerivAt_id' _).div_const s).const_sub 1).const_mul cs
  rw [hder.deriv]
  ring

/-- The heat flux q·D·cs/s times the summed thermal resistances of crust and gas film equals q·D·cs/k times the factor 1 + k/(hf·s). -/
theorem front_to_gas_temperature_difference (s D cs k q hf : ℝ) (hs : 0 < s) (hD : 0 < D) (hcs : 0 < cs) (hk : 0 < k) (hq : 0 < q)
    (hhf : 0 < hf) :
    q * (D * cs / s) * (s / k + 1 / hf) = q * D * cs / k * (1 + k / (hf * s)) := by
  field_simp

/-- For the crust thickness √(2·D·cs·t/n), the rate of water consumption by the advancing front equals the diffusive flux through a crust of that thickness. -/
theorem square_root_growth_satisfies_front_balance (t D cs n : ℝ) (ht : 0 < t) (hD : 0 < D) (hcs : 0 < cs) (hn : 0 < n) :
    n * deriv (fun t ↦ √(2 * D * cs * t / n)) t = D * cs / √(2 * D * cs * t / n) := by
  have hder : HasDerivAt (fun t ↦ √(2 * D * cs * t / n)) _ t :=
    (((hasDerivAt_id' _).const_mul (2 * D * cs)).div_const n).sqrt (by positivity)
  rw [hder.deriv]
  field_simp

/-- Let th depend on the crust thickness as q·D·cs/k·(1 − exp(−s·q·n/(ca·(q·D·cs/k)))), with the crust growing at the rate D·cs/(s·n). Then the heat flux taken up by the wall equals the heat flux released at the front minus that conducted out through the crust. -/
theorem exponential_warmup_satisfies_wall_heat_balance (s D cs k q n ca th : ℝ) (hs : 0 < s) (hD : 0 < D) (hcs : 0 < cs) (hk : 0 < k)
    (hq : 0 < q) (hn : 0 < n) (hca : 0 < ca)
    (eth : th = q * D * cs / k * (1 - exp ((-s) * q * n / (ca * (q * D * cs / k))))) :
    ca * deriv (fun s ↦ q * D * cs / k * (1 - exp ((-s) * q * n / (ca * (q * D * cs / k))))) s * (D * cs / s) / n = q * D * cs / s - k * th / s := by
  subst eth
  have hder : HasDerivAt (fun s ↦ q * D * cs / k * (1 - exp ((-s) * q * n / (ca * (q * D * cs / k))))) _ s :=
    (((((hasDerivAt_id' _).fun_neg.mul_const q).mul_const n).div_const (ca * (q * D * cs / k))).exp.const_sub 1).const_mul (q * D * cs / k)
  rw [hder.deriv]
  field_simp
  ring

end WaterSupplyAndTemperatureRiseUnder
